import Mathlib

/-!
# Curvature of a convex corner under conformal film growth

A film grows on a long fin whose convex top corner is initially rounded with radius R. The problem is treated in two dimensions, and the surface advances into the gas at a uniform, constant normal speed. When the film on a flat wall has thickness h, the corner radius has grown from R to R + h, so the curvature of the corner is κ = 1/(R + h). The symbol x is the ratio h/R of the film thickness to the initial corner radius, and it is positive. In terms of x, the curvature times the initial radius is κR = 1/(1 + x), and the curvature times the film thickness is κh = x/(1 + x).
-/

open Real

namespace CurvatureOfAConvexCornerUnder

/-- The curvature times the initial radius, 1/(1 + x), equals the thin-film form 1 − x plus the remainder x²/(1 + x). -/
theorem curvature_mul_initial_radius_eq_thin_film_form_add_remainder (x : ℝ) (hx : 0 < x) :
    1 / (1 + x) = 1 - x + x ^ 2 / (1 + x) := by
  field_simp
  ring

/-- The curvature times the film thickness, x/(1 + x), equals the thick-film form 1 − 1/x plus the remainder 1/(x(1 + x)). -/
theorem curvature_mul_thickness_eq_thick_film_form_add_remainder (x : ℝ) (hx : 0 < x) :
    x / (1 + x) = 1 - 1 / x + 1 / (x * (1 + x)) := by
  field_simp
  ring

end CurvatureOfAConvexCornerUnder
